import Mathlib

/-!
# Sensitivity of the RF wall-current fraction to the inductance of a pedestal's ground strap

An imposed RF current of angular frequency ω feeds the pedestal of a plasma reactor. It returns to ground by two parallel routes: a strap of inductance L, and a wall route through two sheaths of series capacitance C. Both routes are lossless lumped branches without mutual inductance. Away from the resonance ω²LC = 1, the ratio of wall-current amplitude to feed-current amplitude is the wall fraction f = ω²LC/|1 − ω²LC|, which is taken as given here.

The variable u is ω²LC, so f = u/(1 − u) below resonance. The variable y is ω²LC − 1, so f = (1 + y)/y above resonance. The function log is the natural logarithm of the absolute value. At fixed ω and C, the sensitivity d ln f/d ln L equals u·d(ln f)/du, or equivalently (1 + y)·d(ln f)/dy.
-/

open Real

namespace SensitivityOfTheRfWallCurrent

/-- For u > 0 and u ≠ 1, u times the derivative of ln|u/(1 − u)| with respect to u equals 1/(1 − u). This is the sensitivity d ln f/d ln L of the lossless wall fraction at u = ω²LC. -/
theorem wall_fraction_log_sensitivity_off_resonance (u : ℝ) (hu : 0 < u) (hne : 1 - u ≠ 0) :
    u * deriv (fun u ↦ log (u / (1 - u))) u = 1 / (1 - u) := by
  have hder : HasDerivAt (fun u ↦ log (u / (1 - u))) _ u :=
    ((hasDerivAt_id' _).fun_div ((hasDerivAt_id' _).const_sub 1) hne).log (by positivity)
  rw [hder.deriv]
  field_simp
  ring

/-- Above resonance, where y = ω²LC − 1 > 0, (1 + y) times the derivative of ln((1 + y)/y) with respect to y equals −1/y. The sensitivity d ln f/d ln L of the lossless wall fraction is thus negative there. -/
theorem wall_fraction_log_sensitivity_above_resonance (y : ℝ) (hy : 0 < y) :
    (1 + y) * deriv (fun y ↦ log ((1 + y) / y)) y = (-1) / y := by
  have hder : HasDerivAt (fun y ↦ log ((1 + y) / y)) _ y :=
    (((hasDerivAt_id' _).const_add 1).fun_div (hasDerivAt_id' _) (by positivity)).log (by positivity)
  rw [hder.deriv]
  field_simp
  ring

end SensitivityOfTheRfWallCurrent
